import Mathlib

/-!
# Minimal coupling: a Hamilton equation for example potentials and the symmetric gauge

A spinless, nonrelativistic particle of charge q and mass `mass` > 0 moves in prescribed potentials A and φ. Its classical Hamiltonian is H = (p − qA)²/(2·mass) + qφ, where px, py, pz are the components of the canonical momentum p, the position is r = (x, y, z), and t is time.

The first theorem uses the particular polynomial potentials A = (xyt + z², x²z + t²y, xy² − tyz) and φ = xyz + tx². Ax is the x component of this A, and wx = (px − q·Ax)/mass is the x component of the velocity, the kinetic momentum divided by the mass.

The second theorem concerns a uniform magnetic field B with Cartesian components B1, B2, B3. Its symmetric-gauge potential A = ½ B × r has x component (B2·z − B3·y)/2 and y component (B3·x − B1·z)/2.
-/

open Real

namespace MinimalCouplingAHamiltonEquationFor

/-- For the given polynomial potentials, the derivative of the Hamiltonian with respect to the canonical momentum px equals the velocity component wx = (px − q·Ax)/mass. -/
theorem hamiltonian_deriv_px_eq_velocity_for_example_potentials (x y z t px py pz q mass Ax wx : ℝ) (hmass : 0 < mass) (eAx : Ax = x * y * t + z ^ 2)
    (ewx : wx = (px - q * Ax) / mass) :
    deriv (fun px ↦ ((px - q * (x * y * t + z ^ 2)) ^ 2 + (py - q * (x ^ 2 * z + t ^ 2 * y)) ^ 2 + (pz - q * (x * y ^ 2 - t * y * z)) ^ 2) / (2 * mass) + q * (x * y * z + t * x ^ 2)) px = wx := by
  subst ewx eAx
  have hder : HasDerivAt (fun px ↦ ((px - q * (x * y * t + z ^ 2)) ^ 2 + (py - q * (x ^ 2 * z + t ^ 2 * y)) ^ 2 + (pz - q * (x * y ^ 2 - t * y * z)) ^ 2) / (2 * mass) + q * (x * y * z + t * x ^ 2)) _ px :=
    ((((((hasDerivAt_id' _).sub_const (q * (x * y * t + z ^ 2))).fun_pow 2).add_const ((py - q * (x ^ 2 * z + t ^ 2 * y)) ^ 2)).add_const ((pz - q * (x * y ^ 2 - t * y * z)) ^ 2)).div_const (2 * mass)).add_const (q * (x * y * z + t * x ^ 2))
  rw [hder.deriv]
  ring

/-- For a uniform field B, the z component of the curl of the symmetric-gauge potential A = ½ B × r equals the field component B3. -/
theorem symmetric_gauge_curl_z_eq_field_z (x y z B1 B2 B3 : ℝ) :
    deriv (fun x ↦ (B3 * x - B1 * z) / 2) x - deriv (fun y ↦ (B2 * z - B3 * y) / 2) y = B3 := by
  have hder1 : HasDerivAt (fun x ↦ (B3 * x - B1 * z) / 2) _ x :=
    (((hasDerivAt_id' _).const_mul B3).sub_const (B1 * z)).div_const 2
  have hder2 : HasDerivAt (fun y ↦ (B2 * z - B3 * y) / 2) _ y :=
    (((hasDerivAt_id' _).const_mul B3).const_sub (B2 * z)).div_const 2
  rw [hder1.deriv, hder2.deriv]
  ring

end MinimalCouplingAHamiltonEquationFor
